import Mathlib

/-!
# Radial outflow and wall shear stress in compression moulding

In compression moulding, a liquid compound fills the thin gap between a lower surface carrying dies and a flat upper plate that descends and squeezes the compound outward. The compound is Newtonian and incompressible with constant viscosity, and inertia is neglected. Its radial velocity is taken as zero at both surfaces.

The symbols are: r, the radial distance from the centre; hg, the gap height between the two surfaces; V = −dhg/dt, the descent speed of the plate; mu, the viscosity of the compound; z, the height above the lower surface. The radial velocity averaged over the gap is r·V/(2·hg), and the radial velocity at height z is 6·(r·V/(2·hg))·z·(hg − z)/hg².
-/

open Real

namespace RadialOutflowAndWallShearStress

/-- The volume of compound displaced per unit time within radius r, as the plate descends at speed V, equals the outflow through the side area 2πr·hg at the mean velocity r·V/(2·hg). -/
theorem displaced_volume_rate_eq_radial_outflow (r hg V : ℝ) (hr : 0 < r) (hhg : 0 < hg) (hV : 0 < V) :
    deriv (fun hg ↦ π * r ^ 2 * hg) hg * V = 2 * π * r * hg * (r * V / (2 * hg)) := by
  have hder : HasDerivAt (fun hg ↦ π * r ^ 2 * hg) _ hg :=
    (hasDerivAt_id' _).const_mul (π * r ^ 2)
  rw [hder.deriv]
  field_simp

/-- For the parabolic radial velocity profile, the shear stress on the lower surface, mu times the velocity gradient at z = 0, is 3·mu·r·V/hg². -/
theorem lower_surface_shear_stress_of_parabolic_profile (r hg V mu : ℝ) (hr : 0 < r) (hhg : 0 < hg) (hV : 0 < V) (hmu : 0 < mu) :
    mu * deriv (fun z ↦ 6 * (r * V / (2 * hg)) * z * (hg - z) / hg ^ 2) 0 = 3 * mu * r * V / hg ^ 2 := by
  have hder : HasDerivAt (fun z ↦ 6 * (r * V / (2 * hg)) * z * (hg - z) / hg ^ 2) _ 0 :=
    (((hasDerivAt_id' _).const_mul (6 * (r * V / (2 * hg)))).fun_mul ((hasDerivAt_id' _).const_sub hg)).div_const (hg ^ 2)
  rw [hder.deriv]
  field_simp
  ring

end RadialOutflowAndWallShearStress
